import Mathlib

/-!
# Discharge voltage and target coverage in reactive sputtering

A metal target, partly covered by compound, is the cathode of a steady DC discharge. The whole voltage falls across the sheath, and secondary electrons accelerated there sustain all ionisation. The voltage is then kk/((1−th)·gm + th·gc): kk is a constant voltage scale, gm and gc are the constant electron yields per ion of metal and compound, and th is the ion-current-weighted coverage, with set point ts. The metallic and fully covered targets run at vm = kk/gm and vc = kk/gc, vv is a discharge voltage, and kap = (vc−vm)/vm is the voltage contrast.

For a nitride with one nitrogen per metal atom, N₂ molecules arrive with flux density "flux" and stick to bare metal with probability "stick", each forming two formula units. Singly charged ions (elementary charge chg, local current density jj) sputter on average yy formula units per impact on nitride.
-/

open Real

namespace DischargeVoltageAndTargetCoverageIn

/-- The reciprocal of the discharge voltage at coverage th is the mean of the reciprocals of the metallic voltage kk/gm and the fully covered voltage kk/gc, with weights 1−th and th. -/
theorem voltage_is_weighted_harmonic_mean (th kk gm gc : ℝ) (hth : 0 < th) (hkk : 0 < kk) (hgm : 0 < gm) (hgc : 0 < gc)
    (hne : kk / ((1 - th) * gm + th * gc) ≠ 0) (hne1 : (1 - th) * gm + th * gc ≠ 0) :
    1 / (kk / ((1 - th) * gm + th * gc)) = (1 - th) / (kk / gm) + th / (kk / gc) := by
  field_simp

/-- If the voltage V is the harmonic mean of vm and vc with weights 1−th and th, and vc ≠ vm, then vc·(V−vm)/(V·(vc−vm)) equals the coverage th. -/
theorem coverage_recovered_from_voltage (th vm vc : ℝ) (hth : 0 < th) (hvm : 0 < vm) (hvc : 0 < vc)
    (hne : 1 / ((1 - th) / vm + th / vc) * (vc - vm) ≠ 0)
    (hne1 : (1 - th) / vm + th / vc ≠ 0) :
    vc * (1 / ((1 - th) / vm + th / vc) - vm) / (1 / ((1 - th) / vm + th / vc) * (vc - vm)) = th := by
  grind

/-- For distinct end voltages, the two expressions for the coverage at voltage vv, (1/vm − 1/vv)/(1/vm − 1/vc) and vc·(vv−vm)/(vv·(vc−vm)), are equal. -/
theorem two_forms_of_coverage_formula_agree (vm vc vv : ℝ) (hvm : 0 < vm) (hvc : 0 < vc) (hvv : 0 < vv) (hne : 1 / vm - 1 / vc ≠ 0)
    (hne1 : vv * (vc - vm) ≠ 0) :
    (1 / vm - 1 / vv) / (1 / vm - 1 / vc) = vc * (vv - vm) / (vv * (vc - vm)) := by
  field_simp

/-- For positive contrast kap, the weighted harmonic mean of the end voltages vm and vm·(1+kap) equals the fully covered voltage vm·(1+kap) divided by 1 + kap·(1−th). -/
theorem voltage_in_terms_of_contrast (th vm kap : ℝ) (hth : 0 < th) (hvm : 0 < vm) (hkap : 0 < kap)
    (hne : (1 - th) / vm + th / (vm * (1 + kap)) ≠ 0) (hne1 : 1 + kap * (1 - th) ≠ 0) :
    1 / ((1 - th) / vm + th / (vm * (1 + kap))) = vm * (1 + kap) / (1 + kap * (1 - th)) := by
  field_simp
  ring

/-- The derivative of the logarithm of the discharge voltage with respect to the coverage equals the difference gm − gc of the electron yields divided by the mean yield (1−th)·gm + th·gc. -/
theorem sensitivity_is_yield_difference_over_mean_yield (th kk gm gc : ℝ) (hth : 0 < th) (hkk : 0 < kk) (hgm : 0 < gm) (hgc : 0 < gc)
    (hne : (1 - th) * gm + th * gc ≠ 0) :
    deriv (fun th ↦ log (kk / ((1 - th) * gm + th * gc))) th = (gm - gc) / ((1 - th) * gm + th * gc) := by
  have hder : HasDerivAt (fun th ↦ log (kk / ((1 - th) * gm + th * gc))) _ th :=
    ((hasDerivAt_const _ kk).fun_div ((((hasDerivAt_id' _).const_sub 1).mul_const gm).fun_add ((hasDerivAt_id' _).mul_const gc)) hne).log (by positivity)
  rw [hder.deriv]
  field_simp
  ring

/-- For positive contrast, the coverage estimate th/(1 + kap·(1−th)), which comes from interpolating linearly between the end voltages, has the derivative (1+kap)/(1 + kap·(1−th))² with respect to the true coverage th. -/
theorem slope_of_linear_coverage_estimate (th kap : ℝ) (hth : 0 < th) (hkap : 0 < kap) (hne : 1 + kap * (1 - th) ≠ 0)
    (hne1 : (1 + kap * (1 - th)) ^ 2 ≠ 0) :
    deriv (fun th ↦ th / (1 + kap * (1 - th))) th = (1 + kap) / (1 + kap * (1 - th)) ^ 2 := by
  have hder : HasDerivAt (fun th ↦ th / (1 + kap * (1 - th))) _ th :=
    (hasDerivAt_id' _).fun_div ((((hasDerivAt_id' _).const_sub 1).const_mul kap).const_add 1) hne
  rw [hder.deriv]
  ring

/-- At the local coverage j₀/(j₀ + jj), with j₀ = 2·chg·stick·flux/yy, the rate of nitride formation on bare metal equals the rate of nitride removal by sputtering. -/
theorem local_nitride_coverage_balances_formation_and_sputtering (stick flux jj yy chg : ℝ) (hstick : 0 < stick) (hflux : 0 < flux) (hjj : 0 < jj)
    (hyy : 0 < yy) (hchg : 0 < chg) :
    2 * stick * flux * (1 - 2 * chg * stick * flux / yy / (2 * chg * stick * flux / yy + jj)) - jj * yy * (2 * chg * stick * flux / yy / (2 * chg * stick * flux / yy + jj)) / chg = 0 := by
  field_simp
  ring

/-- For positive contrast, the ratio of the set voltage to the voltage at coverage th, written as (1 + kap·(1−th))/(1 + kap·(1−ts)), equals 1 − S·(th−ts). Here S = kap/(1 + kap·(1−ts)) is the relative change of voltage per unit coverage at the set point. -/
theorem set_voltage_ratio_linear_in_coverage_error (th ts kap : ℝ) (hth : 0 < th) (hts : 0 < ts) (hkap : 0 < kap)
    (hne : 1 + kap * (1 - ts) ≠ 0) :
    (1 + kap * (1 - th)) / (1 + kap * (1 - ts)) = 1 - kap / (1 + kap * (1 - ts)) * (th - ts) := by
  field_simp
  ring

end DischargeVoltageAndTargetCoverageIn
